import Mathlib

/-!
# Compton recoil kinematics, the Thomson limit and the blackbody occupation number

A photon of energy ω scatters through angle θ off a free, unpolarised electron of mass m at rest, leaving with energy ω′. In double Compton scattering a second photon is emitted, here so soft that it drops out of energy–momentum conservation. Amplitudes are of lowest order; units are Heaviside–Lorentz with ħ = c = 1.

The symbols are kap = ω/m, y = 1 − cos θ and rho = ω′/ω, given by Compton's formula rho = 1/(1 + kap·y). The electron's recoil kinetic energy divided by m is tau, and vsq is its squared speed. The Klein–Nishina cross section per solid angle is α²/(2m²) times the factor rho²(rho + 1/rho − y(2 − y)).

In the Thomson prefactor, x is the fine-structure constant α = e²/(4π). For blackbody radiation at temperature T, x is instead ω/(k_B T), and nocc = 1/(exp x − 1) is the photon occupation number.
-/

open Real

namespace ComptonRecoilKinematicsTheThomsonLimit

/-- With rho given by Compton's formula, the squared momentum transferred to the electron equals the square of its final energy, 1 + kap − kap·rho, minus 1, all in units of m. -/
theorem compton_formula_puts_recoil_electron_on_mass_shell (kap y rho : ℝ) (hkap : 0 < kap) (hy : 0 < y) (erho : rho = 1 / (1 + kap * y)) :
    kap ^ 2 + (kap * rho) ^ 2 - 2 * kap ^ 2 * rho * (1 - y) = (1 + kap - kap * rho) ^ 2 - 1 := by
  subst erho
  field_simp
  ring

/-- With rho given by Compton's formula, the photon's energy loss in units of m, kap − kap·rho, equals the recoil kinetic energy tau = kap²·y·rho. -/
theorem photon_energy_loss_eq_recoil_kinetic_energy (kap y rho tau : ℝ) (hkap : 0 < kap) (hy : 0 < y) (erho : rho = 1 / (1 + kap * y))
    (etau : tau = kap ^ 2 * y * rho) :
    kap - kap * rho = tau := by
  subst etau erho
  field_simp
  ring

/-- The squared speed 1 − 1/(1 + tau)² of the recoiling electron, whose Lorentz factor is 1 + tau, equals vsq = tau(2 + tau)/(1 + tau)². -/
theorem recoil_speed_squared_from_kinetic_energy (kap y rho tau vsq : ℝ) (hkap : 0 < kap) (hy : 0 < y) (erho : rho = 1 / (1 + kap * y))
    (etau : tau = kap ^ 2 * y * rho) (evsq : vsq = tau * (2 + tau) / (1 + tau) ^ 2) :
    1 - 1 / (1 + tau) ^ 2 = vsq := by
  subst evsq etau erho
  field_simp
  ring

/-- With x the fine-structure constant, the square of the low-energy amplitude's factor 2e² = 2·4πx, divided by the 64π² of the two-body cross section, equals x². -/
theorem thomson_prefactor_eq_fine_structure_constant_squared (x : ℝ) (hx : 0 < x) :
    (2 * 4 * π * x) ^ 2 / (64 * π ^ 2) = x ^ 2 := by
  field_simp
  ring

/-- At kap = 0 the Klein–Nishina factor equals the Thomson angular factor 1 + (1 − y)², that is, 1 + cos²θ. -/
theorem klein_nishina_factor_at_zero_energy_eq_thomson_factor (y : ℝ) (hy : 0 < y) (hne : 1 + 0 * y ≠ 0) (hne1 : 1 / (1 + 0 * y) ≠ 0) :
    (1 / (1 + 0 * y)) ^ 2 * (1 / (1 + 0 * y) + 1 / (1 / (1 + 0 * y)) - y * (2 - y)) = 1 + (1 - y) ^ 2 := by
  ring

/-- For x = ω/(k_B T) > 0, the derivative of the occupation number 1/(exp x − 1) with respect to x is −nocc(1 + nocc). -/
theorem derivative_of_blackbody_occupation_number (x nocc : ℝ) (hx : 0 < x) (hne : exp x - 1 ≠ 0) (enocc : nocc = 1 / (exp x - 1)) :
    deriv (fun x ↦ 1 / (exp x - 1)) x = (-nocc) * (1 + nocc) := by
  subst enocc
  have hder : HasDerivAt (fun x ↦ 1 / (exp x - 1)) _ x :=
    (hasDerivAt_const _ 1).fun_div ((hasDerivAt_id' _).exp.sub_const 1) hne
  rw [hder.deriv]
  field_simp
  ring

end ComptonRecoilKinematicsTheThomsonLimit
